import Mathlib

/-!
# A point charge in a spherical dielectric cavity: multipole terms of the energy gradient and pressure

A point charge Q sits at distance d from the centre of a spherical vacuum cavity of radius R in a linear, uniform dielectric of relative permittivity ee. Put x = d/R and G₀ = Q²/(8πε₀R). Three series over multipole orders m = 0, 1, … are taken as given: the solvation free energy G = −G₀·Σ gm·x^(2m), its gradient at fixed d, ∂G/∂R = (G₀/R)·Σ (2m+1)·gm·x^(2m), and the dielectric pressure integrated over the cavity wall, (G₀/R)·Σ (ee−1)(2m+1)[ee(m+1)²+m(m+1)]·x^(2m)/Dm². The bracket's part m(m+1) comes from the tangential field. Here Dm = ee(m+1)+m, and gm = (ee−1)(m+1)/Dm is the reaction-field coefficient, equal to 1 for a conductor. Further, dl = ee−1, gd is gm at permittivity 1+dl, am = (m+1)/(2m+1), and bb = ee/(ee+1). The theorems treat m as a positive real number.
-/

open Real

namespace APointChargeInASpherical

/-- For order m > 0, the coefficient of x^(2m) in the pressure integrated over the wall equals the corresponding coefficient (2m+1)·gm of the gradient ∂G/∂R, both in units of G₀/R. -/
theorem integrated_pressure_coefficient_eq_gradient_coefficient (ee m Dm gm : ℝ) (hee : 0 < ee) (hm : 0 < m) (eDm : Dm = ee * (m + 1) + m)
    (egm : gm = (ee - 1) * (m + 1) / Dm) :
    (ee - 1) * (2 * m + 1) * (ee * (m + 1) ^ 2 + m * (m + 1)) / Dm ^ 2 = (2 * m + 1) * gm := by
  subst egm eDm
  field_simp

/-- The tangential field supplies the fraction m/Dm of the order-m term of the integrated pressure. -/
theorem tangential_fraction_of_pressure_term (ee m Dm : ℝ) (hee : 0 < ee) (hm : 0 < m) (eDm : Dm = ee * (m + 1) + m) :
    m * (m + 1) / (ee * (m + 1) ^ 2 + m * (m + 1)) = m / Dm := by
  subst eDm
  field_simp

/-- At permittivity 1+dl with dl > 0, the reaction-field coefficient equals am·dl/(1+am·dl). -/
theorem reaction_coefficient_in_terms_of_susceptibility (m dl am gd : ℝ) (hm : 0 < m) (hdl : 0 < dl) (eam : am = (m + 1) / (2 * m + 1))
    (egd : gd = (1 + dl - 1) * (m + 1) / ((1 + dl) * (m + 1) + m)) :
    gd = am * dl / (1 + am * dl) := by
  subst egd eam
  field_simp
  ring

/-- The expression m/Dm for the tangential fraction takes the value m/(2m+1) at permittivity 1. -/
theorem tangential_fraction_at_unit_permittivity (m : ℝ) (hm : 0 < m) :
    m / (1 * (m + 1) + m) = m / (2 * m + 1) := by
  ring

/-- At permittivity 1+1/am, the reaction-field coefficient of order m is 1/2, half its conductor value. -/
theorem reaction_coefficient_eq_half_at_crossover_permittivity (m am : ℝ) (hm : 0 < m) (eam : am = (m + 1) / (2 * m + 1)) :
    (1 + 1 / am - 1) * (m + 1) / ((1 + 1 / am) * (m + 1) + m) = 1 / 2 := by
  subst eam
  field_simp
  ring

/-- The dipole (m = 1) coefficient of the gradient, which multiplies x² in units of G₀/R, equals 6(ee−1)/(2ee+1). -/
theorem dipole_coefficient_of_gradient (ee : ℝ) (hee : 0 < ee) :
    3 * ((ee - 1) * (1 + 1) / (ee * (1 + 1) + 1)) = 6 * (ee - 1) / (2 * ee + 1) := by
  ring

/-- The gradient coefficient (2m+1)·gm equals (ee−1)/(ee+1) times the sum of three parts: 2m+1, the order-independent term 2/(ee+1), and (1−bb)(1−2bb)/(m+bb). -/
theorem gradient_coefficient_partial_fractions (ee m bb Dm gm : ℝ) (hee : 0 < ee) (hm : 0 < m) (ebb : bb = ee / (ee + 1))
    (eDm : Dm = ee * (m + 1) + m) (egm : gm = (ee - 1) * (m + 1) / Dm) :
    (2 * m + 1) * gm = (ee - 1) / (ee + 1) * (2 * m + 1 + 2 / (ee + 1) + (1 - bb) * (1 - 2 * bb) / (m + bb)) := by
  subst egm eDm ebb
  field_simp
  ring

/-- Multiplying gm by 1 + m/((m+1)·ee) gives the monopole coefficient (ee−1)/ee, which the conductor-like polarizable continuum model (C-PCM) uses in place of every gm. -/
theorem reaction_coefficient_relation_to_monopole_coefficient (ee m Dm gm : ℝ) (hee : 0 < ee) (hm : 0 < m) (eDm : Dm = ee * (m + 1) + m)
    (egm : gm = (ee - 1) * (m + 1) / Dm) :
    gm * (1 + m / ((m + 1) * ee)) = (ee - 1) / ee := by
  subst egm eDm
  field_simp

/-- For dl > 0, the factor dl/(1+dl), which is |G|/G₀ for a centred charge, has logarithmic derivative 1/dl with respect to the logarithm of the permittivity 1+dl. -/
theorem log_sensitivity_of_centred_energy_factor_to_permittivity (dl : ℝ) (hdl : 0 < dl) :
    (1 + dl) * deriv (fun dl ↦ log (dl / (1 + dl))) dl = 1 / dl := by
  have hder : HasDerivAt (fun dl ↦ log (dl / (1 + dl))) _ dl :=
    ((hasDerivAt_id' _).fun_div ((hasDerivAt_id' _).const_add 1) (by positivity)).log (by positivity)
  rw [hder.deriv]
  field_simp
  ring

end APointChargeInASpherical
